import Mathlib

/-!
# Amplification of integral errors in a nearly linearly dependent basis

Errors in stored integrals are amplified in the orbital φ = Σ u_μχ_μ/√λ, where λ is the smallest eigenvalue of the error-free overlap matrix of real, normalised functions χ_μ, and u its unit eigenvector. With a = Σ|u_μ| and K = a²/λ, uniformly bounded absolute errors grow at worst by K in φ's diagonal one-electron integral and by K² in its self-repulsion.

The first theorem concerns two functions A, B, with errors sharing the integrals' index symmetries. There p and q are the magnitudes of u's components, and the index pairs AA, BB, AB have weights of magnitude p², q², 2pq.

In the other two theorems, p is the common exponent of three s Gaussians, two a distance d apart and one midway. There u ∝ (1, −b, 1) and a² = (2+b)²/(2+b²). The results b → 2 and λ ≈ 4x²/3 as x = pd²/8 → 0 are taken as given.
-/

open Real

namespace AmplificationOfIntegralErrorsInA

/-- In λ² times the self-repulsion error of φ, the errors of the integrals AAAA, BBBB, AAAB, ABBB, AABB and ABAB have coefficients of magnitude p⁴, q⁴, 4p³q, 4pq³, 2p²q² and 4p²q². Their squares sum to 2W₂² − W₄, where W₂ = p⁴ + q⁴ + 4p²q² and W₄ = p⁸ + q⁸ + 16p⁴q⁴ are the sums of the second and fourth powers of the pair weights. -/
theorem sum_sq_two_electron_error_coefficients (p q : ℝ) (hp : 0 < p) (hq : 0 < q) :
    (p ^ 4) ^ 2 + (q ^ 4) ^ 2 + (4 * p ^ 3 * q) ^ 2 + (4 * p * q ^ 3) ^ 2 + (2 * p ^ 2 * q ^ 2) ^ 2 + (4 * p ^ 2 * q ^ 2) ^ 2 = 2 * (p ^ 4 + q ^ 4 + 4 * p ^ 2 * q ^ 2) ^ 2 - (p ^ 8 + q ^ 8 + 16 * p ^ 4 * q ^ 4) := by
  ring

/-- With x = pd²/8, the leading term 4x²/3 of the smallest overlap eigenvalue of the three Gaussians equals (pd²)²/48. -/
theorem three_gaussian_leading_eigenvalue_in_exponent_and_distance (p d : ℝ) (hp : 0 < p) (hd : 0 < d) :
    4 / 3 * (p * d ^ 2 / 8) ^ 2 = (p * d ^ 2) ^ 2 / 48 := by
  ring

/-- The one-electron amplification factor K = a²/λ of the three Gaussians, evaluated with a² at the limiting value b = 2 and with λ replaced by its leading term (pd²)²/48, equals 128/(pd²)². -/
theorem three_gaussian_leading_one_electron_amplification_factor (p d : ℝ) (hp : 0 < p) (hd : 0 < d) :
    (2 + 2) ^ 2 / (2 + 2 ^ 2) / ((p * d ^ 2) ^ 2 / 48) = 128 / (p * d ^ 2) ^ 2 := by
  ring

end AmplificationOfIntegralErrorsInA
